import Mathlib

/-!
# Quadrupole shift of one-electron two-centre levels near the united atom

One non-relativistic, spinless electron moves in the field of two fixed point nuclei with charges qa and qb, a distance d apart (atomic units). Their axial coordinates, measured from the centre of charge, are pa and pb. As d → 0 the states become hydrogenic, with nuclear charge qa + qb and quantum numbers n, l, m (real variables here). The leading perturbation outside the nuclei is −M₂P₂(cos θ)/r³, where M₂ = qa·pa² + qb·pb², P₂ is the second Legendre polynomial, r is the electron's distance from the centre of charge and θ its angle from the axis. In a hydrogenic state with l ≥ 1, cos2, Ang and Rad are the means of cos²θ, P₂(cos θ) and 1/r³; their closed forms are taken as premises. cf is the coefficient, sign included, in the leading shift cf·d² of the electronic energy, which excludes nuclear repulsion.
-/

open Real

namespace QuadrupoleShiftOfOneElectronTwo

/-- With the nuclei at pa = −qb·d/(qa + qb) and pb = qa·d/(qa + qb), the second moment of the nuclear charge is M₂ = qa·qb·d²/(qa + qb). -/
theorem second_moment_about_centre_of_charge (qa qb d pa pb : ℝ) (hqa : 0 < qa) (hqb : 0 < qb) (hd : 0 < d)
    (epa : pa = (-qb) * d / (qa + qb)) (epb : pb = qa * d / (qa + qb)) :
    qa * pa ^ 2 + qb * pb ^ 2 = qa * qb * d ^ 2 / (qa + qb) := by
  subst epb epa
  field_simp
  ring

/-- For L = l(l + 1) and Λ = (l + 2)(l + 3), the factor L + Λ − (Λ − L)²/2, which multiplies the 1/r³ integral in the radial identity for states l and l + 2 of one shell, equals −6(l + 1)(l + 2). -/
theorem radial_factor_between_l_and_l_plus_two (l : ℝ) (hl : 0 < l) :
    l * (l + 1) + (l + 2) * (l + 3) - ((l + 2) * (l + 3) - l * (l + 1)) ^ 2 / 2 = (-6) * (l + 1) * (l + 2) := by
  ring

/-- The squared coefficients of Y(l+1, m) and Y(l−1, m) in the spherical-harmonic recurrence for cos θ·Y(l, m) add up to the closed form of the mean of cos²θ, (2l(l + 1) − 2m² − 1)/((2l − 1)(2l + 3)). -/
theorem recurrence_coefficient_squares_sum_to_mean_cos_sq (l m cos2 : ℝ) (hl : 0 < l) (hne : (2 * l - 1) * (2 * l + 3) ≠ 0)
    (hne1 : 4 * (l + 1) ^ 2 - 1 ≠ 0) (hne2 : 4 * l ^ 2 - 1 ≠ 0)
    (ecos2 : cos2 = (2 * l * (l + 1) - 2 * m ^ 2 - 1) / ((2 * l - 1) * (2 * l + 3))) :
    ((l + 1) ^ 2 - m ^ 2) / (4 * (l + 1) ^ 2 - 1) + (l ^ 2 - m ^ 2) / (4 * l ^ 2 - 1) = cos2 := by
  subst ecos2
  grind

/-- Given the closed form of the mean of cos²θ, the mean of P₂ = (3cos²θ − 1)/2 is (l(l + 1) − 3m²)/((2l − 1)(2l + 3)). -/
theorem mean_legendre_p2_from_mean_cos_sq (l m Ang cos2 : ℝ) (hl : 0 < l) (hne : (2 * l - 1) * (2 * l + 3) ≠ 0)
    (eAng : Ang = (l * (l + 1) - 3 * m ^ 2) / ((2 * l - 1) * (2 * l + 3)))
    (ecos2 : cos2 = (2 * l * (l + 1) - 2 * m ^ 2 - 1) / ((2 * l - 1) * (2 * l + 3))) :
    (3 * cos2 - 1) / 2 = Ang := by
  subst ecos2 eAng
  grind

/-- For l > 0, the product of −M₂/d² = −qa·qb/(qa + qb) with the angular mean Ang and the radial mean Rad equals the shift coefficient cf = −2·qa·qb·(qa + qb)²·(l(l + 1) − 3m²)/(n³·l(l + 1)(2l − 1)(2l + 1)(2l + 3)). -/
theorem quadrupole_shift_coefficient_closed_form (qa qb n l m Ang Rad cf : ℝ) (hqa : 0 < qa) (hqb : 0 < qb) (hn : 0 < n) (hl : 0 < l)
    (hne : (2 * l - 1) * (2 * l + 3) ≠ 0)
    (hne1 : n ^ 3 * l * (l + 1) * (2 * l - 1) * (2 * l + 1) * (2 * l + 3) ≠ 0)
    (eAng : Ang = (l * (l + 1) - 3 * m ^ 2) / ((2 * l - 1) * (2 * l + 3)))
    (eRad : Rad = 2 * (qa + qb) ^ 3 / (n ^ 3 * l * (l + 1) * (2 * l + 1)))
    (ecf : cf = (-2) * qa * qb * (qa + qb) ^ 2 * (l * (l + 1) - 3 * m ^ 2) / (n ^ 3 * l * (l + 1) * (2 * l - 1) * (2 * l + 1) * (2 * l + 3))) :
    (-qa) * qb / (qa + qb) * Ang * Rad = cf := by
  subst ecf eRad eAng
  field_simp

/-- For the 2pσ level (n = 2, l = 1, m = 0), the formula for the shift coefficient gives −qa·qb·(qa + qb)²/60. -/
theorem shift_coefficient_2p_sigma (qa qb : ℝ) (hqa : 0 < qa) (hqb : 0 < qb)
    (hne : 2 ^ 3 * 1 * (1 + 1) * (2 * 1 - 1) * (2 * 1 + 1) * (2 * 1 + 3) ≠ 0) :
    (-2) * qa * qb * (qa + qb) ^ 2 * (1 * (1 + 1) - 3 * 0 ^ 2) / (2 ^ 3 * 1 * (1 + 1) * (2 * 1 - 1) * (2 * 1 + 1) * (2 * 1 + 3)) = (-qa) * qb * (qa + qb) ^ 2 / 60 := by
  ring

/-- For the 2pπ level (n = 2, l = 1, m = 1), the formula for the shift coefficient gives qa·qb·(qa + qb)²/120. -/
theorem shift_coefficient_2p_pi (qa qb : ℝ) (hqa : 0 < qa) (hqb : 0 < qb)
    (hne : 2 ^ 3 * 1 * (1 + 1) * (2 * 1 - 1) * (2 * 1 + 1) * (2 * 1 + 3) ≠ 0) :
    (-2) * qa * qb * (qa + qb) ^ 2 * (1 * (1 + 1) - 3 * 1 ^ 2) / (2 ^ 3 * 1 * (1 + 1) * (2 * 1 - 1) * (2 * 1 + 1) * (2 * 1 + 3)) = qa * qb * (qa + qb) ^ 2 / 120 := by
  ring

end QuadrupoleShiftOfOneElectronTwo
